import Mathlib

/-!
# Oxidation of silicon: flat front and long-wave ripple

Oxidant diffuses steadily through an oxide layer of thickness x and reacts at the interface with silicon. D is its diffusivity in the oxide, Cs its fixed concentration at the outer surface, and z the depth below that surface. The interface consumes k times the local concentration per area and time, and a unit volume of silicon takes up Nox oxidant molecules. D, k and Cs are constants. For a flat interface the concentration is Cs − k·Cs/(D + k·x)·z, and the silicon recedes at the speed vflat.

A small ripple of wavenumber q on the interface, under a flat outer surface, decays at the relative rate v·k·q·coth(qx)/(k + D·q·coth(qx)), where v is the recession speed of the silicon. In the long-wave limit q → 0, q·coth(qx) becomes 1/x.
-/

open Real

namespace OxidationOfSiliconFlatFrontAnd

/-- For the linear concentration profile, the diffusive flux at any depth z > 0 equals the rate per area at which the interface at depth x consumes oxidant. -/
theorem diffusive_flux_eq_interface_consumption (x D k Cs z : ℝ) (hx : 0 < x) (hD : 0 < D) (hk : 0 < k) (hCs : 0 < Cs) (hz : 0 < z) :
    (-D) * deriv (fun z ↦ Cs - k * Cs / (D + k * x) * z) z = k * (Cs - k * Cs / (D + k * x) * x) := by
  have hder : HasDerivAt (fun z ↦ Cs - k * Cs / (D + k * x) * z) _ z :=
    ((hasDerivAt_id' _).const_mul (k * Cs / (D + k * x))).const_sub Cs
  rw [hder.deriv]
  field_simp
  ring

/-- The oxidant consumption per area and time at the flat interface, divided by the uptake per volume of silicon, equals the recession speed k·D·Cs/(Nox·(D + k·x)). -/
theorem interface_consumption_div_uptake_eq_recession_speed (x D k Cs Nox vflat : ℝ) (hx : 0 < x) (hD : 0 < D) (hk : 0 < k) (hCs : 0 < Cs)
    (hNox : 0 < Nox) (evflat : vflat = k * D * Cs / (Nox * (D + k * x))) :
    k * (Cs - k * Cs / (D + k * x) * x) / Nox = vflat := by
  subst evflat
  field_simp
  ring

/-- The recession speed of the flat front falls with oxide thickness at the rate −dvflat/dx = vflat·k/(D + k·x). -/
theorem neg_deriv_recession_speed_wrt_thickness (x D k Cs Nox vflat : ℝ) (hx : 0 < x) (hD : 0 < D) (hk : 0 < k) (hCs : 0 < Cs)
    (hNox : 0 < Nox) (evflat : vflat = k * D * Cs / (Nox * (D + k * x))) :
    -deriv (fun x ↦ k * D * Cs / (Nox * (D + k * x))) x = vflat * k / (D + k * x) := by
  subst evflat
  have hder : HasDerivAt (fun x ↦ k * D * Cs / (Nox * (D + k * x))) _ x :=
    (hasDerivAt_const _ (k * D * Cs)).fun_div ((((hasDerivAt_id' _).const_mul k).const_add D).const_mul Nox) (by positivity)
  rw [hder.deriv]
  field_simp
  ring

/-- With 1/x in place of q·coth(qx), the expression for the decay rate of the ripple equals v/(x + D/k). -/
theorem ripple_decay_rate_with_long_wave_value (x D k v : ℝ) (hx : 0 < x) (hD : 0 < D) (hk : 0 < k) (hv : 0 < v) :
    v * k * (1 / x) / (k + D * (1 / x)) = v / (x + D / k) := by
  field_simp

end OxidationOfSiliconFlatFrontAnd
